import Mathlib

/-!
# Potential in a Fully Depleted Silicon-on-Insulator Film

A uniformly doped p-type silicon film lies between two oxides, with its front surface at x = 0 and its back surface at x = t, so t is the film thickness. In the one-dimensional depletion approximation, a film depleted throughout has the potential ψ(x) = a·((1 − x/t)·wf² + (x/t)·wb² − x·(t − x)), counted from its value in neutral material. Here a = q·N_A/(2·ε), with elementary charge q, density N_A of fully ionised acceptors and permittivity ε of silicon. The lengths wf and wb express the front and back surface potentials, which are a·wf² and a·wb². The number s = x/t is the relative position in the film. The number y = N_A/n_i is the doping relative to the intrinsic carrier density n_i; at fixed temperature, the square of the depletion width at threshold is proportional to (ln y)/y.
-/

open Real

namespace PotentialInAFullyDepletedSilicon

/-- At x = 0 the potential of the fully depleted film equals the front surface potential a·wf². -/
theorem potential_at_front_surface (a wf wb t : ℝ) (ha : 0 < a) (hwf : 0 < wf) (hwb : 0 < wb) (ht : 0 < t) :
    a * ((1 - 0 / t) * wf ^ 2 + 0 / t * wb ^ 2 - 0 * (t - 0)) = a * wf ^ 2 := by
  ring

/-- At x = t the potential of the fully depleted film equals the back surface potential a·wb². -/
theorem potential_at_back_surface (a wf wb t : ℝ) (ha : 0 < a) (hwf : 0 < wf) (hwb : 0 < wb) (ht : 0 < t) :
    a * ((1 - t / t) * wf ^ 2 + t / t * wb ^ 2 - t * (t - t)) = a * wb ^ 2 := by
  field_simp
  ring

/-- At x = s·t the potential of the fully depleted film equals a times the sum of a square and s·(1 − s)·((wf + wb)² − t²). -/
theorem potential_as_square_plus_thickness_term (a wf wb t s : ℝ) (ha : 0 < a) (hwf : 0 < wf) (hwb : 0 < wb) (ht : 0 < t) (hs : 0 < s) :
    a * ((1 - s * t / t) * wf ^ 2 + s * t / t * wb ^ 2 - s * t * (t - s * t)) = a * (((1 - s) * wf - s * wb) ^ 2 + s * (1 - s) * ((wf + wb) ^ 2 - t ^ 2)) := by
  field_simp
  ring

/-- At x = wf the expression for the fully depleted potential equals −(a·wf/t)·((t − wf)² − wb²). -/
theorem potential_at_front_depletion_width (a wf wb t : ℝ) (ha : 0 < a) (hwf : 0 < wf) (hwb : 0 < wb) (ht : 0 < t) :
    a * ((1 - wf / t) * wf ^ 2 + wf / t * wb ^ 2 - wf * (t - wf)) = (-a) * wf / t * ((t - wf) ^ 2 - wb ^ 2) := by
  field_simp
  ring

/-- The derivative of the fully depleted potential with respect to x, taken at the back surface x = t, is a·(wb² − wf²)/t + a·t. -/
theorem potential_slope_at_back_surface (a wf wb t : ℝ) (ha : 0 < a) (hwf : 0 < wf) (hwb : 0 < wb) (ht : 0 < t) :
    deriv (fun x ↦ a * ((1 - x / t) * wf ^ 2 + x / t * wb ^ 2 - x * (t - x))) t = a * (wb ^ 2 - wf ^ 2) / t + a * t := by
  have hder : HasDerivAt (fun x ↦ a * ((1 - x / t) * wf ^ 2 + x / t * wb ^ 2 - x * (t - x))) _ t :=
    ((((((hasDerivAt_id' _).div_const t).const_sub 1).mul_const (wf ^ 2)).fun_add (((hasDerivAt_id' _).div_const t).mul_const (wb ^ 2))).fun_sub ((hasDerivAt_id' _).fun_mul ((hasDerivAt_id' _).const_sub t))).const_mul a
  rw [hder.deriv]
  ring

/-- For a film of thickness wf + wb, the expression for the slope of the fully depleted potential at the back surface reduces to 2·a·wb. This is also the slope there when a depletion region of width wb borders a neutral body. -/
theorem back_surface_slope_when_depletion_regions_meet (a wf wb : ℝ) (ha : 0 < a) (hwf : 0 < wf) (hwb : 0 < wb) :
    a * (wb ^ 2 - wf ^ 2) / (wf + wb) + a * (wf + wb) = 2 * a * wb := by
  field_simp
  ring

/-- The derivative of (ln y)/y with respect to the doping ratio y is (1 − ln y)/y². -/
theorem deriv_log_doping_ratio_div_doping_ratio (y : ℝ) (hy : 0 < y) :
    deriv (fun y ↦ log y / y) y = (1 - log y) / y ^ 2 := by
  have hder : HasDerivAt (fun y ↦ log y / y) _ y :=
    ((hasDerivAt_id' _).log (by positivity)).fun_div (hasDerivAt_id' _) (by positivity)
  rw [hder.deriv]
  field_simp

end PotentialInAFullyDepletedSilicon
